import Mathlib

/-!
# Neutron scattering by nuclei: the factor k′/k and spin-dependent scattering lengths

A neutron of mass ms scatters once from nuclei, from wave number ki to kf, by the golden rule with the Fermi pseudopotential. Plane waves are normalised in a box of volume Vb; hb is ħ. The final energy is E′ = hb²·kf²/(2·ms), and deriv gives dE′/dkf.

A nucleus of spin I = Isp (in units of ħ) has scattering length bp for total neutron–nucleus spin I + ½ and bm for I − ½. With s the neutron spin, 2s·I equals Isp and −(Isp + 1) in these channels. For an unpolarised beam and randomly oriented nuclei, their weights are (Isp + 1)/(2·Isp + 1) and Isp/(2·Isp + 1). The scattering length operator is b̄ + 2B s·I, with weighted mean b̄ = ((Isp + 1)·bp + Isp·bm)/(2·Isp + 1) and B = (bp − bm)/(2·Isp + 1).
-/

open Real

namespace NeutronScatteringByNucleiTheFactor

/-- The golden-rule factor 2π/ħ, times the squared pseudopotential factor (2πħ²/(ms·Vb))², times the number of final plane waves per unit solid angle and unit final energy, divided by the incident flux ħ·ki/(ms·Vb), equals kf/ki. -/
theorem golden_rule_prefactor_eq_wave_number_ratio (hb ms Vb ki kf : ℝ) (hhb : 0 < hb) (hms : 0 < ms) (hVb : 0 < Vb) (hki : 0 < ki)
    (hkf : 0 < kf) (hne : deriv (fun kf ↦ hb ^ 2 * kf ^ 2 / (2 * ms)) kf ≠ 0) :
    2 * π / hb * (2 * π * hb ^ 2 / (ms * Vb)) ^ 2 * (Vb * kf ^ 2 / (2 * π) ^ 3) / deriv (fun kf ↦ hb ^ 2 * kf ^ 2 / (2 * ms)) kf / (hb * ki / (ms * Vb)) = kf / ki := by
  have hder : HasDerivAt (fun kf ↦ hb ^ 2 * kf ^ 2 / (2 * ms)) _ kf :=
    (((hasDerivAt_id' _).fun_pow 2).const_mul (hb ^ 2)).div_const (2 * ms)
  rw [hder.deriv]
  field_simp
  ring

/-- For nuclear spin I > 0, the value b̄ + I·B of the scattering length in the channel of total spin I + ½ equals bp. -/
theorem scattering_length_in_upper_spin_channel (Isp bp bm : ℝ) (hIsp : 0 < Isp) :
    ((Isp + 1) * bp + Isp * bm) / (2 * Isp + 1) + Isp * (bp - bm) / (2 * Isp + 1) = bp := by
  field_simp
  ring

/-- For nuclear spin I > 0, the value b̄ − (I + 1)·B of the scattering length in the channel of total spin I − ½ equals bm. -/
theorem scattering_length_in_lower_spin_channel (Isp bp bm : ℝ) (hIsp : 0 < Isp) :
    ((Isp + 1) * bp + Isp * bm) / (2 * Isp + 1) - (Isp + 1) * (bp - bm) / (2 * Isp + 1) = bm := by
  field_simp
  ring

/-- For nuclear spin I > 0, the variance of the scattering length over the two spin channels, its weighted mean square minus b̄², equals I(I + 1)·B². -/
theorem scattering_length_variance_over_spin_channels (Isp bp bm : ℝ) (hIsp : 0 < Isp) :
    ((Isp + 1) * bp ^ 2 + Isp * bm ^ 2) / (2 * Isp + 1) - (((Isp + 1) * bp + Isp * bm) / (2 * Isp + 1)) ^ 2 = Isp * (Isp + 1) * ((bp - bm) / (2 * Isp + 1)) ^ 2 := by
  field_simp
  ring

end NeutronScatteringByNucleiTheFactor
